import Mathlib

/-!
# Magnetoelastic energy of a cubic crystal under stress and epitaxial strain

A cubic crystal is magnetized uniformly, with polar angle th from z, azimuth ph from x and direction cosines a1, a2, a3 along the cubic axes x, y, z. c11, c12, c44 are elastic constants, B1 and B2 the magnetoelastic coupling constants for normal and shear strain, sh the tensor shear strain εxy. A tension sg acts along the direction with angles tg, pg and cosines g1, g2, g3; ls is the magnetostriction constant, equal for [100] and [111]. sumn is Σ aᵢ²gᵢ², and sums is Σ aᵢaⱼgᵢgⱼ over i < j. A (001) film has imposed in-plane strains ex, ey and normal strain ez, with ezs its relaxed value. wf is the energy density without shear terms at ezs; wl is wf minus its relaxed value at B1 = 0, plus B1²a3⁴/(2c11). All material constants, sg, ex and ey are positive.
-/

open Real

namespace MagnetoelasticEnergyOfACubicCrystal

/-- The shear part of the elastic and magnetoelastic energy density has zero derivative with respect to the shear strain sh at sh = −B2·a1·a2/(2·c44). -/
theorem shear_energy_stationary_at_magnetostrictive_shear (c44 B2 th ph a1 a2 : ℝ) (hc44 : 0 < c44) (hB2 : 0 < B2) (ea1 : a1 = sin th * cos ph)
    (ea2 : a2 = sin th * sin ph) :
    deriv (fun sh ↦ 2 * c44 * sh ^ 2 + 2 * B2 * (sin th * cos ph) * (sin th * sin ph) * sh) ((-B2) * a1 * a2 / (2 * c44)) = 0 := by
  subst ea2 ea1
  have hder : HasDerivAt (fun sh ↦ 2 * c44 * sh ^ 2 + 2 * B2 * (sin th * cos ph) * (sin th * sin ph) * sh) _ ((-B2) * (sin th * cos ph) * (sin th * sin ph) / (2 * c44)) :=
    (((hasDerivAt_id' _).fun_pow 2).const_mul (2 * c44)).fun_add ((hasDerivAt_id' _).const_mul (2 * B2 * (sin th * cos ph) * (sin th * sin ph)))
  rw [hder.deriv]
  grind

/-- With equal magnetostriction constants, the normal and shear terms of the stress coupling add up to 3/2·ls·sg times the squared cosine of the angle between magnetization and stress axis. -/
theorem isotropic_stress_terms_combine_to_cosine_squared (sg ls th ph tg pg a1 a2 a3 g1 g2 g3 sumn sums : ℝ) (hsg : 0 < sg) (hls : 0 < ls)
    (ea1 : a1 = sin th * cos ph) (ea2 : a2 = sin th * sin ph) (ea3 : a3 = cos th)
    (eg1 : g1 = sin tg * cos pg) (eg2 : g2 = sin tg * sin pg) (eg3 : g3 = cos tg)
    (esumn : sumn = a1 ^ 2 * g1 ^ 2 + a2 ^ 2 * g2 ^ 2 + a3 ^ 2 * g3 ^ 2)
    (esums : sums = a1 * a2 * g1 * g2 + a1 * a3 * g1 * g3 + a2 * a3 * g2 * g3) :
    3 / 2 * ls * sg * sumn + 3 * ls * sg * sums = 3 / 2 * ls * sg * (a1 * g1 + a2 * g2 + a3 * g3) ^ 2 := by
  subst esums esumn eg3 eg2 eg1 ea3 ea2 ea1
  ring

/-- At fixed in-plane strains ex and ey, the film's energy density without shear terms has zero derivative with respect to the normal strain ez at ez = −(c12·(ex + ey) + B1·a3²)/c11. -/
theorem film_energy_stationary_at_relaxed_normal_strain (c11 c12 B1 ex ey th ph a3 ezs : ℝ) (hc11 : 0 < c11) (hc12 : 0 < c12) (hB1 : 0 < B1)
    (hex : 0 < ex) (hey : 0 < ey) (ea3 : a3 = cos th)
    (eezs : ezs = (-(c12 * (ex + ey) + B1 * a3 ^ 2)) / c11) :
    deriv (fun ez ↦ c11 / 2 * (ex ^ 2 + ey ^ 2 + ez ^ 2) + c12 * (ex * ey + ex * ez + ey * ez) + B1 * ((sin th * cos ph) ^ 2 * ex + (sin th * sin ph) ^ 2 * ey + (cos th) ^ 2 * ez)) ezs = 0 := by
  subst eezs ea3
  have hder : HasDerivAt (fun ez ↦ c11 / 2 * (ex ^ 2 + ey ^ 2 + ez ^ 2) + c12 * (ex * ey + ex * ez + ey * ez) + B1 * ((sin th * cos ph) ^ 2 * ex + (sin th * sin ph) ^ 2 * ey + (cos th) ^ 2 * ez)) _ ((-(c12 * (ex + ey) + B1 * (cos th) ^ 2)) / c11) :=
    (((((hasDerivAt_id' _).fun_pow 2).const_add (ex ^ 2 + ey ^ 2)).const_mul (c11 / 2)).fun_add (((((hasDerivAt_id' _).const_mul ex).const_add (ex * ey)).fun_add ((hasDerivAt_id' _).const_mul ey)).const_mul c12)).fun_add ((((hasDerivAt_id' _).const_mul ((cos th) ^ 2)).const_add ((sin th * cos ph) ^ 2 * ex + (sin th * sin ph) ^ 2 * ey)).const_mul B1)
  rw [hder.deriv]
  grind

/-- Once the purely elastic energy and the term quadratic in B1 are removed, the energy density of the relaxed film is B1·(a1²·ex + a2²·ey − (c12/c11)·(ex + ey)·a3²). -/
theorem strain_induced_anisotropy_energy_of_relaxed_film (c11 c12 B1 ex ey th ph a1 a2 a3 ezs wf wl : ℝ) (hc11 : 0 < c11) (hc12 : 0 < c12)
    (hB1 : 0 < B1) (hex : 0 < ex) (hey : 0 < ey) (ea1 : a1 = sin th * cos ph)
    (ea2 : a2 = sin th * sin ph) (ea3 : a3 = cos th)
    (eezs : ezs = (-(c12 * (ex + ey) + B1 * a3 ^ 2)) / c11)
    (ewf : wf = c11 / 2 * (ex ^ 2 + ey ^ 2 + ezs ^ 2) + c12 * (ex * ey + ex * ezs + ey * ezs) + B1 * ((sin th * cos ph) ^ 2 * ex + (sin th * sin ph) ^ 2 * ey + (cos th) ^ 2 * ezs))
    (ewl : wl = wf - (c11 / 2 * (ex ^ 2 + ey ^ 2 + ((-(c12 * (ex + ey) + 0 * (cos th) ^ 2)) / c11) ^ 2) + c12 * (ex * ey + ex * ((-(c12 * (ex + ey) + 0 * (cos th) ^ 2)) / c11) + ey * ((-(c12 * (ex + ey) + 0 * (cos th) ^ 2)) / c11)) + 0 * ((sin th * cos ph) ^ 2 * ex + (sin th * sin ph) ^ 2 * ey + (cos th) ^ 2 * ((-(c12 * (ex + ey) + 0 * (cos th) ^ 2)) / c11))) + B1 ^ 2 * a3 ^ 4 / (2 * c11)) :
    wl = B1 * (a1 ^ 2 * ex + a2 ^ 2 * ey - c12 / c11 * (ex + ey) * a3 ^ 2) := by
  subst ewl ewf eezs ea3 ea2 ea1
  field_simp
  ring

end MagnetoelasticEnergyOfACubicCrystal
